import Mathlib

/-!
# Evaporation from a liquid surface: emitted flux and interfacial conductance

A flat liquid surface evaporates into its saturated vapour, an ideal gas at temperature T. The latent heat is constant, and L > 0 is the latent heat per unit mass divided by R_s T, with R_s the specific gas constant. The surface is warmer than the vapour by th · T. The ratio of the mass flux j_e emitted by the liquid to the flux j_v striking the surface from vapour at rest, both before the accommodation coefficient is applied, is exp(L th/(1 + th))/√(1 + th).

The interfacial conductance is the slope of the heat flux in the surface superheat, at zero superheat. Along the saturation curve, y is the vapour temperature divided by its reference value T, at which L is taken. The liquid volume is neglected and the accommodation coefficient is fixed. Up to a constant factor, the conductance is then exp(L(1 − 1/y))/√y · (L/y)(L/y − 1/2).
-/

open Real

namespace EvaporationFromALiquidSurfaceEmitted

/-- The derivative of (1 + th) · ln(j_e/j_v) with respect to th, taken at zero superheat, is L − 1/2. -/
theorem deriv_weighted_log_flux_ratio_at_zero_superheat (L : ℝ) (hL : 0 < L) :
    deriv (fun th ↦ L * th - (1 + th) * log (1 + th) / 2) 0 = L - 1 / 2 := by
  have hder : HasDerivAt (fun th ↦ L * th - (1 + th) * log (1 + th) / 2) _ 0 :=
    ((hasDerivAt_id' _).const_mul L).fun_sub ((((hasDerivAt_id' _).const_add 1).fun_mul (((hasDerivAt_id' _).const_add 1).log (by positivity))).div_const 2)
  rw [hder.deriv]
  norm_num

/-- For L ≠ 1/2, the logarithmic derivative of the interfacial conductance with respect to y along the saturation curve, taken at y = 1, is (4L² − 12L + 3)/(4L − 2). -/
theorem log_slope_of_interfacial_conductance_along_saturation (L : ℝ) (hL : 0 < L) (hne : exp (L * (1 - 1 / 1)) / √1 * (L / 1) * (L / 1 - 1 / 2) ≠ 0)
    (hne1 : 4 * L - 2 ≠ 0) :
    deriv (fun y ↦ exp (L * (1 - 1 / y)) / √y * (L / y) * (L / y - 1 / 2)) 1 / (exp (L * (1 - 1 / 1)) / √1 * (L / 1) * (L / 1 - 1 / 2)) = (4 * L ^ 2 - 12 * L + 3) / (4 * L - 2) := by
  have hder : HasDerivAt (fun y ↦ exp (L * (1 - 1 / y)) / √y * (L / y) * (L / y - 1 / 2)) _ 1 :=
    ((((((hasDerivAt_const _ 1).fun_div (hasDerivAt_id' _) (by positivity)).const_sub 1).const_mul L).exp.fun_div ((hasDerivAt_id' _).sqrt (by positivity)) (by positivity)).fun_mul ((hasDerivAt_const _ L).fun_div (hasDerivAt_id' _) (by positivity))).fun_mul (((hasDerivAt_const _ L).fun_div (hasDerivAt_id' _) (by positivity)).sub_const (1 / 2))
  rw [hder.deriv]
  grind

end EvaporationFromALiquidSurfaceEmitted
